import Mathlib

/-!
# Oxide and drift-layer fields at a p-well gap of a vertical MOSFET

A blocking MOSFET has a depleted gap (width W, depth a, donor density N_J) between grounded p-wells. Above lies a charge-free oxide (thickness t) with grounded gate and sides, below a depleted drift layer (thickness Ls, donor density N_D). x is the lateral position from mid-gap, q the elementary charge, rr = ε_s/ε_ox the semiconductor-to-oxide permittivity ratio.

First theorem: y is depth below the oxide interface, k = nπ/W (n odd) the wavenumber of mode cos(kx), Vv its gap-bottom amplitude, Uu = qN_J·c/(ε_s·k²) with c its coefficient in the expansion of 1, bs = rr·tanh(kt), and Ds = sinh(ka)+bs·cosh(ka).

Second theorem: y is depth below the gap bottom, Vv the drain voltage, g = qN_D/ε_s, f0 the mean potential at y = 0, and Uu the amplitude there of a lateral harmonic with wavenumber k.
-/

open Real

namespace OxideAndDriftLayerFieldsAt

/-- For positive parameters, the oxide potential of one mode, rr·b·sinh(k(y+t))/cosh(kt) with b = (Vv + Uu·(cosh(ka) − 1))/Ds, has a slope at the interface y = 0 that is the sum of the transmitted field rr·k·Vv/Ds and the donor field rr·k·Uu·(cosh(ka) − 1)/Ds. -/
theorem oxide_mode_field_eq_transmitted_plus_donor_part (k a t rr Vv Uu bs Ds : ℝ) (hk : 0 < k) (ha : 0 < a) (ht : 0 < t) (hrr : 0 < rr)
    (hVv : 0 < Vv) (hUu : 0 < Uu) (ebs : bs = rr * tanh (k * t))
    (eDs : Ds = sinh (k * a) + bs * cosh (k * a)) :
    deriv (fun y ↦ rr * ((Vv + Uu * (cosh (k * a) - 1)) / (sinh (k * a) + rr * tanh (k * t) * cosh (k * a))) * sinh (k * (y + t)) / cosh (k * t)) 0 = rr * k * Vv / Ds + rr * k * Uu * (cosh (k * a) - 1) / Ds := by
  subst eDs ebs
  have hder : HasDerivAt (fun y ↦ rr * ((Vv + Uu * (cosh (k * a) - 1)) / (sinh (k * a) + rr * tanh (k * t) * cosh (k * a))) * sinh (k * (y + t)) / cosh (k * t)) _ 0 :=
    ((((hasDerivAt_id' _).add_const t).const_mul k).sinh.const_mul (rr * ((Vv + Uu * (cosh (k * a) - 1)) / (sinh (k * a) + rr * tanh (k * t) * cosh (k * a))))).div_const (cosh (k * t))
  rw [hder.deriv]
  field_simp
  ring

/-- For positive parameters, the drift-layer potential made of a linear part, the donors' parabola and one lateral harmonic has the vertical slope Vv/Ls + g·Ls/2 − f0/Ls − k·Uu·cos(kx)/tanh(k·Ls) at the top of the layer, y = 0. -/
theorem drift_potential_slope_at_top_with_one_harmonic (x k Vv Uu g Ls f0 : ℝ) (hk : 0 < k) (hVv : 0 < Vv) (hUu : 0 < Uu) (hg : 0 < g)
    (hLs : 0 < Ls) (hf0 : 0 < f0) :
    deriv (fun y ↦ f0 + (Vv - f0) * y / Ls + g * y * (Ls - y) / 2 + Uu * cos (k * x) * sinh (k * (Ls - y)) / sinh (k * Ls)) 0 = Vv / Ls + g * Ls / 2 - f0 / Ls - k * Uu * cos (k * x) / tanh (k * Ls) := by
  have hder : HasDerivAt (fun y ↦ f0 + (Vv - f0) * y / Ls + g * y * (Ls - y) / 2 + Uu * cos (k * x) * sinh (k * (Ls - y)) / sinh (k * Ls)) _ 0 :=
    (((((hasDerivAt_id' _).const_mul (Vv - f0)).div_const Ls).const_add f0).fun_add ((((hasDerivAt_id' _).const_mul g).fun_mul ((hasDerivAt_id' _).const_sub Ls)).div_const 2)).fun_add (((((hasDerivAt_id' _).const_sub Ls).const_mul k).sinh.const_mul (Uu * cos (k * x))).div_const (sinh (k * Ls)))
  rw [hder.deriv]
  simp only [Real.sinh_eq, Real.cosh_eq, Real.tanh_eq_sinh_div_cosh]
  field_simp
  ring

end OxideAndDriftLayerFieldsAt
